import Mathlib

/-!
# Proper and improper piezoelectric constants in wurtzite

An insulating wurtzite crystal is strained along its axes without shear, at zero macroscopic field. In a point-ion model, the primitive cell has basal area A and height cl along the polar axis c, with charges +3q at heights 0 and cl/2 and −3q at u·cl and (u + 1/2)·cl. Strains s1 (along basal axis 1) and s3 (along c) change u by g1·s1 + g3·s3; A and u then denote unstrained values. The unstrained formal polarisation is q(m − 6u)/A, where m labels the branch. At zero strain, improper constants are strain derivatives of the polarisation; proper ones are those of polarisation times basal area, divided by A.

A film, described to first order by its proper constants k1 (axis 1) and k3 (c), has unstrained polarisation Ps. It is strained by t along both in-plane axes and −rs·t along c.
-/

open Real

namespace ProperAndImproperPiezoelectricConstantsIn

/-- The dipole moment of the four-ion cell along c, divided by the cell volume, is −6qu/A. -/
theorem polarization_of_point_ion_cell (cl q A u : ℝ) (hcl : 0 < cl) (hq : 0 < q) (hA : 0 < A) (hu : 0 < u) :
    (3 * q * 0 + 3 * q * cl / 2 - 3 * q * u * cl - 3 * q * (u + 1 / 2) * cl) / (A * cl) = (-6) * q * u / A := by
  field_simp
  ring

/-- In the point-ion model, the improper constant for strain along axis 1 is −6q·g1/A minus the unstrained formal polarisation q(m − 6u)/A. -/
theorem improper_constant_for_basal_strain (q A u g1 g3 m : ℝ) (hq : 0 < q) (hA : 0 < A) (hu : 0 < u) (hg1 : 0 < g1) (hg3 : 0 < g3)
    (hne : A * (1 + 0) * (1 + 0) ≠ 0) :
    deriv (fun s1 ↦ q * (m - 6 * (u + g1 * (s1 + 0) + g3 * 0)) / (A * (1 + s1) * (1 + 0))) 0 = (-6) * q * g1 / A - q * (m - 6 * u) / A := by
  have hder : HasDerivAt (fun s1 ↦ q * (m - 6 * (u + g1 * (s1 + 0) + g3 * 0)) / (A * (1 + s1) * (1 + 0))) _ 0 :=
    ((((((((hasDerivAt_id' _).add_const 0).const_mul g1).const_add u).add_const (g3 * 0)).const_mul 6).const_sub m).const_mul q).fun_div ((((hasDerivAt_id' _).const_add 1).const_mul A).mul_const (1 + 0)) (by positivity)
  rw [hder.deriv]
  field_simp
  ring

/-- In the point-ion model, the improper constant for strain along c is −6q·g3/A. -/
theorem improper_constant_for_axial_strain (q A u g1 g3 m : ℝ) (hq : 0 < q) (hA : 0 < A) (hu : 0 < u) (hg1 : 0 < g1) (hg3 : 0 < g3)
    (hne : A * (1 + 0) * (1 + 0) ≠ 0) :
    deriv (fun s3 ↦ q * (m - 6 * (u + g1 * (0 + 0) + g3 * s3)) / (A * (1 + 0) * (1 + 0))) 0 = (-6) * q * g3 / A := by
  have hder : HasDerivAt (fun s3 ↦ q * (m - 6 * (u + g1 * (0 + 0) + g3 * s3)) / (A * (1 + 0) * (1 + 0))) _ 0 :=
    ((((((hasDerivAt_id' _).const_mul g3).const_add (u + g1 * (0 + 0))).const_mul 6).const_sub m).const_mul q).div_const (A * (1 + 0) * (1 + 0))
  rw [hder.deriv]
  ring

/-- In the point-ion model, the proper constant for strain along axis 1 equals the improper constant plus the unstrained formal polarisation. -/
theorem proper_eq_improper_add_polarization_for_basal_strain (q A u g1 g3 m : ℝ) (hq : 0 < q) (hA : 0 < A) (hu : 0 < u) (hg1 : 0 < g1) (hg3 : 0 < g3)
    (hne : A * (1 + 0) * (1 + 0) ≠ 0) :
    deriv (fun s1 ↦ A * (1 + s1) * (1 + 0) * (q * (m - 6 * (u + g1 * (s1 + 0) + g3 * 0)) / (A * (1 + s1) * (1 + 0)))) 0 / A = deriv (fun s1 ↦ q * (m - 6 * (u + g1 * (s1 + 0) + g3 * 0)) / (A * (1 + s1) * (1 + 0))) 0 + q * (m - 6 * u) / A := by
  have hder1 : HasDerivAt (fun s1 ↦ A * (1 + s1) * (1 + 0) * (q * (m - 6 * (u + g1 * (s1 + 0) + g3 * 0)) / (A * (1 + s1) * (1 + 0)))) _ 0 :=
    ((((hasDerivAt_id' _).const_add 1).const_mul A).mul_const (1 + 0)).fun_mul (((((((((hasDerivAt_id' _).add_const 0).const_mul g1).const_add u).add_const (g3 * 0)).const_mul 6).const_sub m).const_mul q).fun_div ((((hasDerivAt_id' _).const_add 1).const_mul A).mul_const (1 + 0)) (by positivity))
  have hder2 : HasDerivAt (fun s1 ↦ q * (m - 6 * (u + g1 * (s1 + 0) + g3 * 0)) / (A * (1 + s1) * (1 + 0))) _ 0 :=
    ((((((((hasDerivAt_id' _).add_const 0).const_mul g1).const_add u).add_const (g3 * 0)).const_mul 6).const_sub m).const_mul q).fun_div ((((hasDerivAt_id' _).const_add 1).const_mul A).mul_const (1 + 0)) (by positivity)
  rw [hder1.deriv, hder2.deriv]
  field_simp
  ring

/-- In the point-ion model, the proper and improper constants for strain along c are equal. -/
theorem proper_eq_improper_for_axial_strain (q A u g1 g3 m : ℝ) (hq : 0 < q) (hA : 0 < A) (hu : 0 < u) (hg1 : 0 < g1) (hg3 : 0 < g3)
    (hne : A * (1 + 0) * (1 + 0) ≠ 0) :
    deriv (fun s3 ↦ A * (1 + 0) * (1 + 0) * (q * (m - 6 * (u + g1 * (0 + 0) + g3 * s3)) / (A * (1 + 0) * (1 + 0)))) 0 / A = deriv (fun s3 ↦ q * (m - 6 * (u + g1 * (0 + 0) + g3 * s3)) / (A * (1 + 0) * (1 + 0))) 0 := by
  have hder1 : HasDerivAt (fun s3 ↦ A * (1 + 0) * (1 + 0) * (q * (m - 6 * (u + g1 * (0 + 0) + g3 * s3)) / (A * (1 + 0) * (1 + 0)))) _ 0 :=
    (((((((hasDerivAt_id' _).const_mul g3).const_add (u + g1 * (0 + 0))).const_mul 6).const_sub m).const_mul q).div_const (A * (1 + 0) * (1 + 0))).const_mul (A * (1 + 0) * (1 + 0))
  have hder2 : HasDerivAt (fun s3 ↦ q * (m - 6 * (u + g1 * (0 + 0) + g3 * s3)) / (A * (1 + 0) * (1 + 0))) _ 0 :=
    ((((((hasDerivAt_id' _).const_mul g3).const_add (u + g1 * (0 + 0))).const_mul 6).const_sub m).const_mul q).div_const (A * (1 + 0) * (1 + 0))
  rw [hder1.deriv, hder2.deriv]
  field_simp
  ring

/-- The film's polarisation is its unstrained value plus the displaced charge per undeformed area, (2·k1 − rs·k3)·t, all divided by the area factor (1 + t)². Its derivative with respect to t at zero strain is 2(k1 − Ps) − rs·k3. -/
theorem polarization_derivative_of_stretched_film (Ps k1 k3 rs : ℝ) (hPs : 0 < Ps) (hk1 : 0 < k1) (hk3 : 0 < k3) (hrs : 0 < rs)
    (hne : (1 + 0) ^ 2 ≠ 0) :
    deriv (fun t ↦ (Ps + (2 * k1 - rs * k3) * t) / (1 + t) ^ 2) 0 = 2 * (k1 - Ps) - rs * k3 := by
  have hder : HasDerivAt (fun t ↦ (Ps + (2 * k1 - rs * k3) * t) / (1 + t) ^ 2) _ 0 :=
    (((hasDerivAt_id' _).const_mul (2 * k1 - rs * k3)).const_add Ps).fun_div (((hasDerivAt_id' _).const_add 1).fun_pow 2) (by positivity)
  rw [hder.deriv]
  ring

end ProperAndImproperPiezoelectricConstantsIn
